import Mathlib

/-!
# Clock step and body-raised thresholds in a high-voltage switch

In a high-voltage switch, an n-channel pass transistor charges node N, and a diode-connected transistor carries charge from N to the pass transistor's gate. A clock of swing vk couples to N through capacitance c1; c2 is N's capacitance to fixed potentials, n1 its voltage before the clock rises. Both transistors have grounded bodies and threshold aa + gg·√(ph + source voltage), with aa, gg and ph positive constants. At pass-transistor source voltage v, vts is its threshold and gsy = v + vts its gate voltage; k1 and k2 are the threshold's derivatives with respect to source voltage, at v and gsy. At the voltage limit, N's clock step equals the sum of both thresholds. There, ss = (step − 2·aa)/gg and xs = √(ph + pass-transistor source voltage).
-/

open Real

namespace ClockStepAndBodyRaisedThresholds

/-- If node N rises by vk·c1/(c1 + c2) when the clock goes from 0 to vk, the total charge on its two capacitances is the same as before the clock rose. -/
theorem charge_on_isolated_node_conserved_for_divider_step (c1 c2 vk n1 : ℝ) (hc1 : 0 < c1) (hc2 : 0 < c2) (hvk : 0 < vk) (hn1 : 0 < n1) :
    c1 * (n1 + vk * c1 / (c1 + c2) - vk) + c2 * (n1 + vk * c1 / (c1 + c2)) = (c1 + c2) * n1 := by
  field_simp
  ring

/-- The sum of the pass transistor's threshold at source voltage v and the diode's threshold at source voltage v + vts has the derivative k1 + k2·(1 + k1) with respect to v. -/
theorem deriv_sum_of_pass_and_diode_thresholds (aa gg ph v k1 vts gsy k2 : ℝ) (haa : 0 < aa) (hgg : 0 < gg) (hph : 0 < ph) (hv : 0 < v)
    (ek1 : k1 = gg / (2 * √(ph + v))) (evts : vts = aa + gg * √(ph + v))
    (egsy : gsy = v + vts) (ek2 : k2 = gg / (2 * √(ph + gsy))) :
    deriv (fun v ↦ aa + gg * √(ph + v) + aa + gg * √(ph + (v + (aa + gg * √(ph + v))))) v = k1 + k2 * (1 + k1) := by
  subst ek2 egsy evts ek1
  have hder : HasDerivAt (fun v ↦ aa + gg * √(ph + v) + aa + gg * √(ph + (v + (aa + gg * √(ph + v))))) _ v :=
    ((((((hasDerivAt_id' _).const_add ph).sqrt (by positivity)).const_mul gg).const_add aa).add_const aa).fun_add (((((hasDerivAt_id' _).fun_add (((((hasDerivAt_id' _).const_add ph).sqrt (by positivity)).const_mul gg).const_add aa)).const_add ph).sqrt (by positivity)).const_mul gg)
  rw [hder.deriv]
  ring

/-- The value xs = (ss² − aa)/(2·ss + gg) satisfies the equation (ss − xs)² = xs² + aa + gg·xs, which links the source and gate voltages of the pass transistor at the voltage limit. -/
theorem voltage_limit_root_satisfies_threshold_relation (ss aa gg xs : ℝ) (hss : 0 < ss) (haa : 0 < aa) (hgg : 0 < gg)
    (exs : xs = (ss ^ 2 - aa) / (2 * ss + gg)) :
    (ss - xs) ^ 2 = xs ^ 2 + aa + gg * xs := by
  subst exs
  field_simp
  ring

end ClockStepAndBodyRaisedThresholds
